import Mathlib

/-!
# Double-layer charging and faradaic leakage in pulsed cobalt deposition

An ideal voltage step b is applied from equilibrium across an electrolyte gap of width d and resistivity r between two cobalt electrodes. Their double layers have constant series capacitance q per area and joint polarisation u at time t. With faradaic current density f(u), the voltage and current balances give q·du/dt = (b − u)/(r·d) − f(u).

Let y = u/b be the fractional polarisation and w = r·d·f(u)/b the dimensionless faradaic leak at that polarisation. Separating variables gives dt/(r·q·d) = dy/(1 − y − w). Integrating over the pulse determines the gap that reaches a chosen polarisation. To expand the integrand in the leak, w is multiplied by an auxiliary factor s: s = 0 means no faradaic current and s = 1 the full leak.
-/

open Real

namespace DoubleLayerChargingAndFaradaicLeakage

/-- For positive t, r, q, d and b, the polarisation u₀(t) = b·(1 − exp(−t/(r·q·d))) satisfies the charging equation without faradaic current, r·q·d·du₀/dt = b − u₀. -/
theorem exponential_polarisation_solves_leak_free_charging_equation (t r q d b : ℝ) (ht : 0 < t) (hr : 0 < r) (hq : 0 < q) (hd : 0 < d) (hb : 0 < b) :
    r * q * d * deriv (fun t ↦ b * (1 - exp ((-t) / (r * q * d)))) t = b - b * (1 - exp ((-t) / (r * q * d))) := by
  have hder : HasDerivAt (fun t ↦ b * (1 - exp ((-t) / (r * q * d)))) _ t :=
    (((hasDerivAt_id' _).fun_neg.div_const (r * q * d)).exp.const_sub 1).const_mul b
  rw [hder.deriv]
  field_simp
  ring

/-- For a leak w > 0 and a fractional polarisation y > 0 with y ≠ 1, the derivative of the charging-time integrand 1/(1 − y − s·w) with respect to s at s = 0 is w/(1 − y)². -/
theorem first_order_leak_term_of_charging_time_integrand (w y : ℝ) (hw : 0 < w) (hy : 0 < y) (hne : 1 - y - 0 * w ≠ 0) (hne1 : (1 - y) ^ 2 ≠ 0) :
    deriv (fun s ↦ 1 / (1 - y - s * w)) 0 = w / (1 - y) ^ 2 := by
  have hder : HasDerivAt (fun s ↦ 1 / (1 - y - s * w)) _ 0 :=
    (hasDerivAt_const _ 1).fun_div (((hasDerivAt_id' _).mul_const w).const_sub (1 - y)) (by positivity)
  rw [hder.deriv]
  ring

end DoubleLayerChargingAndFaradaicLeakage
